import Mathlib

/-!
# Residual distortion after digital predistortion with an imperfect feedback receiver

A power amplifier driven by two tones spaced by Δ produces an upper third-order product of complex amplitude D. A linear, noise-free feedback receiver measures it once, and the predistorter injects the negative of the reading, which adds linearly at the output. The receiver has a gain error of g decibels, with amplitude ratio A = 10^(g/20), and an uncorrected delay τ, which causes a phase error of magnitude q = 3πΔτ at the product. The residual power relative to |D|² is then |1 − A·exp(−iq)|² = 1 + A² − 2A cos q. If the distortion amplitude is multiplied by a factor H at constant phase after the injection is fixed, the residual power relative to the original |D|² becomes H² + A² − 2HA cos q. The theorems are algebraic identities between such expressions, with A, q and H positive.
-/

open Real

namespace ResidualDistortionAfterDigitalPredistortionWith

/-- Replacing A by 1/A, which reverses the sign of the gain error in decibels, divides the relative residual power 1 + A² − 2A cos q by A² at the same phase error. -/
theorem reversed_gain_error_divides_residual_by_gain_squared (A q : ℝ) (hA : 0 < A) (hq : 0 < q) :
    1 + 1 / A ^ 2 - 2 * cos q / A = (1 + A ^ 2 - 2 * A * cos q) / A ^ 2 := by
  field_simp
  ring

/-- When the distortion amplitude is multiplied by H at fixed injection, the new residual power minus the starting one, both relative to the original |D|², equals (H − 1)(H + 1 − 2A cos q). -/
theorem residual_change_when_distortion_scales_at_fixed_injection (A q H : ℝ) (hA : 0 < A) (hq : 0 < q) (hH : 0 < H) :
    H ^ 2 + A ^ 2 - 2 * H * A * cos q - (1 + A ^ 2 - 2 * A * cos q) = (H - 1) * (H + 1 - 2 * A * cos q) := by
  ring

end ResidualDistortionAfterDigitalPredistortionWith
